import Mathlib

/-!
# Angular momentum content and kinetic energy of a Cartesian Gaussian f orbital

A cerium 4f orbital in CeO₂ is modelled by Cartesian Gaussians xⁱyʲzᵏ·exp(−a·r²) with i+j+k = 3 and common exponent a > 0, in atomic units. The normalised orbital is ψ = cos(th)·φ_f + sin(th)·φ_p, where th is the mixing angle and φ_f, φ_p have angular momenta 3 and 1 and the same radial factor r³·exp(−a·r²). Its p weight is w = sin²(th).

Taken as given are the moments ⟨r²⟩ = 9/(4a) and ⟨r⁻²⟩ = 4a/7, the kinetic energy T_L = ½⟨(3/r − 2a·r)² + L(L+1)/r²⟩ at angular momentum L, and the weighted mean T = a·(9/2 − (20/7)·w) for ψ. In the dimension count, L is instead a polynomial degree: homogeneous polynomials of degree L in x, y, z span (L+1)(L+2)/2 dimensions and split into harmonic polynomials and r² times polynomials of degree L−2. The theorems verify algebraic steps, with L treated as real.
-/

open Real

namespace AngularMomentumContentAndKineticEnergy

/-- The number (L+1)(L+2)/2 of Cartesian monomials of degree L, minus the number (L−1)L/2 of those of degree L−2, equals 2L+1. -/
theorem harmonic_polynomial_dimension_count (L : ℝ) :
    (L + 1) * (L + 2) / 2 - (L - 1) * L / 2 = 2 * L + 1 := by
  ring

/-- With ⟨r⁻²⟩ = 4a/7 and ⟨r²⟩ = 9/(4a) inserted, the expanded kinetic energy ½[(9 + L(L+1))·⟨r⁻²⟩ − 12a + 4a²·⟨r²⟩] at angular momentum L equals (15 + 4L(L+1))·a/14. -/
theorem kinetic_energy_from_radial_moments (a L : ℝ) (ha : 0 < a) :
    ((9 + L * (L + 1)) * 4 * a / 7 - 12 * a + 4 * a ^ 2 * 9 / (4 * a)) / 2 = (15 + 4 * L * (L + 1)) * a / 14 := by
  field_simp
  ring

/-- For the kinetic energy T = a·(9/2 − (20/7)·sin²(th)) and the mean square radius ⟨r²⟩ = 9/(4a), the combination (7/45)·(81/8 − T·⟨r²⟩) equals the p weight sin²(th), whatever the exponent a > 0. -/
theorem p_weight_from_kinetic_energy_and_mean_square_radius (th a : ℝ) (ha : 0 < a) :
    7 / 45 * (81 / 8 - a * (9 / 2 - 20 / 7 * (sin th) ^ 2) * 9 / (4 * a)) = (sin th) ^ 2 := by
  field_simp
  ring

end AngularMomentumContentAndKineticEnergy
